import Mathlib

/-!
# Diffusivity during linear cooling: two derivative identities

An impurity diffuses from a wall into a solid whose uniform temperature falls linearly with time t, T = T₀ − Bt. The diffusivity is D = D₀ exp(−E/(k_B T)), with constant prefactor D₀, constant activation energy E > 0 and Boltzmann's constant k_B. The width of the contaminated zone depends on the time integral of D, which can be expressed through g(u) = ∫₀^∞ exp(−w)/(1 + w/u)² dw.

In the first theorem, a is E/k_B, b is the cooling rate B, and Tv is the starting temperature T₀, so −a/(Tv − b·t) is ln(D/D₀). In the second, u is E/(k_B T), and w is the dimensionless integration variable E/(k_B T′) − u, where T′ runs over temperatures between 0 and T.
-/

open Real

namespace DiffusivityDuringLinearCoolingTwoDerivative

/-- At the start of a linear cooling ramp, the time derivative of the Arrhenius exponent −a/(Tv − b·t) is −a·b/Tv², that is, −EB/(k_B T₀²). -/
theorem initial_rate_of_arrhenius_exponent (a b Tv : ℝ) (ha : 0 < a) (hb : 0 < b) (hTv : 0 < Tv) (hne : Tv - b * 0 ≠ 0) :
    deriv (fun t ↦ (-a) / (Tv - b * t)) 0 = (-a) * b / Tv ^ 2 := by
  have hder : HasDerivAt (fun t ↦ (-a) / (Tv - b * t)) _ 0 :=
    (hasDerivAt_const _ (-a)).fun_div (((hasDerivAt_id' _).const_mul b).const_sub Tv) (by positivity)
  rw [hder.deriv]
  ring

/-- For positive w and u, minus the derivative of exp(−w)/(1 + w/u) with respect to w equals exp(−w)/(1 + w/u)², the integrand of g(u), multiplied by 1 + 1/u + w/u. -/
theorem neg_derivative_eq_weighted_ramp_integrand (w u : ℝ) (hw : 0 < w) (hu : 0 < u) :
    -deriv (fun w ↦ exp (-w) / (1 + w / u)) w = exp (-w) * (1 + 1 / u + w / u) / (1 + w / u) ^ 2 := by
  have hder : HasDerivAt (fun w ↦ exp (-w) / (1 + w / u)) _ w :=
    (hasDerivAt_id' _).fun_neg.exp.fun_div (((hasDerivAt_id' _).div_const u).const_add 1) (by positivity)
  rw [hder.deriv]
  ring

end DiffusivityDuringLinearCoolingTwoDerivative
